import Mathlib

/-!
# Nuclear attraction between two s Gaussians: product centre and Boys-function substitution

The attraction of an electron to a point charge Z at C, taken between two s Gaussians, is the integral of their product times −Z/|r − C| (atomic units). The Gaussians have positive exponents al and be. Along one Cartesian axis, x is the electron's coordinate and A and B are the coordinates of the two centres, so the Gaussian factors are exp(−al·(x − A)²) and exp(−be·(x − B)²). Their product is a single Gaussian with total exponent p = al + be. The Coulomb factor is written as 1/|r − C| = (2/√π) ∫₀^∞ exp(−u²|r − C|²) du, which introduces the integration variable u. After integration over space, the substitution t = u/√(p + u²) reduces the remaining integral to the Boys function F₀(y) = ∫₀¹ exp(−y·t²) dt. The theorems give one algebraic step and one calculus step of this derivation.
-/

open Real

namespace NuclearAttractionBetweenTwoSGaussians

/-- Along one axis, for positive exponents, al·(x − A)² + be·(x − B)² equals (al + be)·(x − P)² plus the x-independent term al·be/(al + be)·(A − B)², where P = (al·A + be·B)/(al + be) is the exponent-weighted centre. -/
theorem gaussian_exponents_complete_square (al be x A B : ℝ) (hal : 0 < al) (hbe : 0 < be) :
    al * (x - A) ^ 2 + be * (x - B) ^ 2 = (al + be) * (x - (al * A + be * B) / (al + be)) ^ 2 + al * be / (al + be) * (A - B) ^ 2 := by
  field_simp
  ring

/-- For p > 0 and u > 0, the substitution variable t = u/√(p + u²) has the derivative dt/du = p/(p + u²)^(3/2). -/
theorem boys_substitution_derivative (p u : ℝ) (hp : 0 < p) (hu : 0 < u) :
    deriv (fun u ↦ u / √(p + u ^ 2)) u = p * (1 / (√(p + u ^ 2)) ^ 3) := by
  have hder : HasDerivAt (fun u ↦ u / √(p + u ^ 2)) _ u :=
    (hasDerivAt_id' _).fun_div ((((hasDerivAt_id' _).fun_pow 2).const_add p).sqrt (by positivity)) (by positivity)
  rw [hder.deriv]
  field_simp
  rw [Real.sq_sqrt (by positivity)]
  ring

end NuclearAttractionBetweenTwoSGaussians
